import Mathlib

/-!
# Chain correlation identities for a symmetric diblock and homopolymer blend

An incompressible melt of Gaussian chains contains symmetric AB diblocks of N segments and equal amounts of A and B homopolymers of a·N segments, with total homopolymer volume fraction p. All segments have equal volume and statistical length. Let x = q²Rg², with q the wavevector and Rg the diblock radius of gyration. In the random phase approximation the structure factor S obeys N/S = 2/Dx − 2χN, where χ is the A–B interaction parameter and Dx is the like minus unlike correlation of noninteracting chains, divided by N.

The theorems take these closed forms as hypotheses: hd is the diblock's same-block minus cross-block correlation integral; gd and ga are the Debye function g(y) = 2(y + exp(−y) − 1)/y² at y = x and y = a·x; Dx = (1 − p)·hd + a·p·ga/2. ND and Kx abbreviate the explicit expressions stated below.
-/

open Real

namespace ChainCorrelationIdentitiesForASymmetric

/-- For positive x, a and p, the blend's correlation difference Dx multiplied by x² equals ND = (1 − p)(x − 3 + 4·exp(−x/2) − exp(−x)) + p(a·x + exp(−a·x) − 1)/a, the sum of a diblock term and a homopolymer term. -/
theorem blend_correlation_difference_closed_form (x a p ga hd Dx ND : ℝ) (hx : 0 < x) (ha : 0 < a) (hp : 0 < p)
    (ega : ga = 2 * (a * x + exp ((-a) * x) - 1) / (a * x) ^ 2)
    (ehd : hd = (x - 3 + 4 * exp ((-x) / 2) - exp (-x)) / x ^ 2)
    (eDx : Dx = (1 - p) * hd + a * p * ga / 2)
    (eND : ND = (1 - p) * (x - 3 + 4 * exp ((-x) / 2) - exp (-x)) + p * (a * x + exp ((-a) * x) - 1) / a) :
    x ^ 2 * Dx = ND := by
  subst eND eDx ehd ega
  field_simp

/-- For x > 0, the Debye function gd and the diblock correlation difference hd satisfy x²(1 − gd − 4·hd) = Kx, where Kx = x² − 6x + 14 − 16·exp(−x/2) + 2·exp(−x). -/
theorem one_minus_debye_minus_four_diblock_closed_form (x Kx gd hd : ℝ) (hx : 0 < x)
    (eKx : Kx = x ^ 2 - 6 * x + 14 - 16 * exp ((-x) / 2) + 2 * exp (-x))
    (egd : gd = 2 * (x + exp (-x) - 1) / x ^ 2)
    (ehd : hd = (x - 3 + 4 * exp ((-x) / 2) - exp (-x)) / x ^ 2) :
    x ^ 2 * (1 - gd - 4 * hd) = Kx := by
  subst ehd egd eKx
  field_simp
  ring

end ChainCorrelationIdentitiesForASymmetric
